import Mathlib

/-!
# Effect of a doping error on the interface-trap capacitance from the Terman method

A metal–oxide–semiconductor capacitor on uniformly doped p-type silicon is held in depletion. Its interface traps follow the slow gate sweep but not the measuring signal. Per unit area, ko is the insulator capacitance, ks the semiconductor capacitance and kt the true interface-trap capacitance. The ideal high-frequency curve is computed with the doping N(1 + r) instead of the true N, so r is the relative doping error. Two premises enter: the true slope of gate voltage against band bending is 1 + (ks + kt)/ko, and the doping error divides this slope by 1 + r. The Terman method then returns the apparent trap capacitance ko·((1 + (ks + kt)/ko)/(1 + r) − 1) − ks, called app in the first theorem.
-/

open Real

namespace EffectOfADopingErrorOn

/-- For a positive relative doping error r, the apparent trap capacitance equals (kt − r·(ko + ks))/(1 + r). -/
theorem apparent_trap_capacitance_eq (ko ks kt r app : ℝ) (hko : 0 < ko) (hks : 0 < ks) (hkt : 0 < kt) (hr : 0 < r)
    (eapp : app = ko * ((1 + (ks + kt) / ko) / (1 + r) - 1) - ks) :
    app = (kt - r * (ko + ks)) / (1 + r) := by
  subst eapp
  field_simp
  ring

/-- The derivative of the apparent trap capacitance with respect to the relative doping error r, taken at r = 0, is −(ko + ks + kt). -/
theorem deriv_apparent_trap_capacitance_at_zero_doping_error (ko ks kt : ℝ) (hko : 0 < ko) (hks : 0 < ks) (hkt : 0 < kt) :
    deriv (fun r ↦ ko * ((1 + (ks + kt) / ko) / (1 + r) - 1) - ks) 0 = -(ko + ks + kt) := by
  have hder : HasDerivAt (fun r ↦ ko * ((1 + (ks + kt) / ko) / (1 + r) - 1) - ks) _ 0 :=
    ((((hasDerivAt_const _ (1 + (ks + kt) / ko)).fun_div ((hasDerivAt_id' _).const_add 1) (by positivity)).sub_const 1).const_mul ko).sub_const ks
  rw [hder.deriv]
  field_simp
  ring

end EffectOfADopingErrorOn
